import Mathlib

/-!
# Catalytic exchange law for the Ge-enhanced oxidation of silicon–germanium

Si–Ge oxidises at an oxide interface whose sites are Ge (fraction qq) or Si. At interface oxidant concentration cc, Si sites oxidise at rate ks·cc and unoxidised Ge sites at kg·cc; oxidised Ge passes its oxygen to silicon at rate kx. Steps are irreversible; qq, ks, kg and kx are constant. The oxidised fraction of Ge sites is th0 initially, tht at time tt, and thss in steady state. Rlaw is the steady SiO₂ formation rate per site; pure silicon gives ks·cc.

Scaled quantities: uu = kg·cc/kx; us is the same at the outer oxide surface; bb = (1−qq)·ks/kg; fsym = Rlaw/kx; ww is the oxide thickness in units of D/(m·N·kg), with oxidant diffusivity D, m oxidant molecules per SiO₂ and N sites per unit area. Quasi-steady diffusion through the oxide gives the flux balance us − uu = ww·fsym.
-/

open Real

namespace CatalyticExchangeLawForTheGe

/-- At fixed oxidant concentration, the occupancy tht that relaxes exponentially from th0 to thss at the rate kg·cc + kx satisfies the Ge site balance: its time derivative is kg·cc·(1 − tht) − kx·tht. -/
theorem exponential_relaxation_solves_occupancy_equation (cc kg kx tt th0 thss tht : ℝ) (hcc : 0 < cc) (hkg : 0 < kg) (hkx : 0 < kx)
    (htt : 0 < tt) (hth0 : 0 < th0) (ethss : thss = kg * cc / (kg * cc + kx))
    (etht : tht = thss + (th0 - thss) * exp ((-(kg * cc + kx)) * tt)) :
    deriv (fun tt ↦ kg * cc / (kg * cc + kx) + (th0 - kg * cc / (kg * cc + kx)) * exp ((-(kg * cc + kx)) * tt)) tt = kg * cc * (1 - tht) - kx * tht := by
  subst etht ethss
  have hder : HasDerivAt (fun tt ↦ kg * cc / (kg * cc + kx) + (th0 - kg * cc / (kg * cc + kx)) * exp ((-(kg * cc + kx)) * tt)) _ tt :=
    (((hasDerivAt_id' _).const_mul (-(kg * cc + kx))).exp.const_mul (th0 - kg * cc / (kg * cc + kx))).const_add (kg * cc / (kg * cc + kx))
  rw [hder.deriv]
  field_simp
  ring

/-- Along the exponential relaxation, the rate of Ge oxidation minus the rate of exchange, both per interface site, equals qq times the time derivative of the oxidised fraction of Ge sites. -/
theorem ge_oxidation_minus_exchange_eq_storage_rate (cc kg kx tt qq th0 thss tht : ℝ) (hcc : 0 < cc) (hkg : 0 < kg) (hkx : 0 < kx)
    (htt : 0 < tt) (hqq : 0 < qq) (hth0 : 0 < th0) (ethss : thss = kg * cc / (kg * cc + kx))
    (etht : tht = thss + (th0 - thss) * exp ((-(kg * cc + kx)) * tt)) :
    qq * kg * cc * (1 - tht) - qq * kx * tht = qq * deriv (fun tt ↦ kg * cc / (kg * cc + kx) + (th0 - kg * cc / (kg * cc + kx)) * exp ((-(kg * cc + kx)) * tt)) tt := by
  subst etht ethss
  have hder : HasDerivAt (fun tt ↦ kg * cc / (kg * cc + kx) + (th0 - kg * cc / (kg * cc + kx)) * exp ((-(kg * cc + kx)) * tt)) _ tt :=
    (((hasDerivAt_id' _).const_mul (-(kg * cc + kx))).exp.const_mul (th0 - kg * cc / (kg * cc + kx))).const_add (kg * cc / (kg * cc + kx))
  rw [hder.deriv]
  field_simp
  ring

/-- At equal interface concentration, the ratio of the alloy's steady rate to the rate of pure silicon is 1 − qq + qq·(kg/ks)·kx/(kg·cc + kx). -/
theorem enhancement_factor_formula (cc ks kg kx qq Rlaw : ℝ) (hcc : 0 < cc) (hks : 0 < ks) (hkg : 0 < kg) (hkx : 0 < kx)
    (hqq : 0 < qq) (eRlaw : Rlaw = (1 - qq) * ks * cc + qq * kg * kx * cc / (kg * cc + kx)) :
    Rlaw / (ks * cc) = 1 - qq + qq * (kg / ks) * kx / (kg * cc + kx) := by
  subst eRlaw
  field_simp

/-- At equal interface concentration, the alloy's steady rate minus the rate of pure silicon is qq·ks·kg·cc/(kg·cc + kx) times the difference between the crossover concentration kx·(1/ks − 1/kg) and cc. -/
theorem rate_gain_factors_through_crossover_concentration (cc ks kg kx qq Rlaw : ℝ) (hcc : 0 < cc) (hks : 0 < ks) (hkg : 0 < kg) (hkx : 0 < kx)
    (hqq : 0 < qq) (eRlaw : Rlaw = (1 - qq) * ks * cc + qq * kg * kx * cc / (kg * cc + kx)) :
    Rlaw - ks * cc = qq * ks * kg * cc * (kx * (1 / ks - 1 / kg) - cc) / (kg * cc + kx) := by
  subst eRlaw
  field_simp
  ring

/-- The derivative of the steady rate with respect to the interface concentration is the direct term (1 − qq)·ks plus the catalytic term qq·kg·kx²/(kg·cc + kx)². -/
theorem steady_rate_derivative_in_concentration (cc ks kg kx qq : ℝ) (hcc : 0 < cc) (hks : 0 < ks) (hkg : 0 < kg) (hkx : 0 < kx)
    (hqq : 0 < qq) :
    deriv (fun cc ↦ (1 - qq) * ks * cc + qq * kg * kx * cc / (kg * cc + kx)) cc = (1 - qq) * ks + qq * kg * kx ^ 2 / (kg * cc + kx) ^ 2 := by
  have hder : HasDerivAt (fun cc ↦ (1 - qq) * ks * cc + qq * kg * kx * cc / (kg * cc + kx)) _ cc :=
    ((hasDerivAt_id' _).const_mul ((1 - qq) * ks)).fun_add (((hasDerivAt_id' _).const_mul (qq * kg * kx)).fun_div (((hasDerivAt_id' _).const_mul kg).add_const kx) (by positivity))
  rw [hder.deriv]
  ring

/-- The derivative of the enhancement factor, the alloy's steady rate divided by ks·cc, with respect to the interface concentration is −qq·kg²·kx/(ks·(kg·cc + kx)²). -/
theorem enhancement_factor_derivative_in_concentration (cc ks kg kx qq : ℝ) (hcc : 0 < cc) (hks : 0 < ks) (hkg : 0 < kg) (hkx : 0 < kx)
    (hqq : 0 < qq) :
    deriv (fun cc ↦ ((1 - qq) * ks * cc + qq * kg * kx * cc / (kg * cc + kx)) / (ks * cc)) cc = (-qq) * kg ^ 2 * kx / (ks * (kg * cc + kx) ^ 2) := by
  have hder : HasDerivAt (fun cc ↦ ((1 - qq) * ks * cc + qq * kg * kx * cc / (kg * cc + kx)) / (ks * cc)) _ cc :=
    (((hasDerivAt_id' _).const_mul ((1 - qq) * ks)).fun_add (((hasDerivAt_id' _).const_mul (qq * kg * kx)).fun_div (((hasDerivAt_id' _).const_mul kg).add_const kx) (by positivity))).fun_div ((hasDerivAt_id' _).const_mul ks) (by positivity)
  rw [hder.deriv]
  field_simp
  ring

/-- At the concentration cc = kx·uu/kg, the steady rate equals kx·uu·(bb + qq + bb·uu)/(1 + uu), where bb stands for (1 − qq)·ks/kg. -/
theorem steady_rate_in_scaled_concentration (ks kg kx uu qq : ℝ) (hks : 0 < ks) (hkg : 0 < kg) (hkx : 0 < kx) (huu : 0 < uu)
    (hqq : 0 < qq) :
    (1 - qq) * ks * (kx * uu / kg) + qq * kg * kx * (kx * uu / kg) / (kg * (kx * uu / kg) + kx) = kx * (uu * ((1 - qq) * ks / kg + qq + (1 - qq) * ks / kg * uu) / (1 + uu)) := by
  field_simp
  ring

/-- The residual ww·fsym − (us − uu) of the scaled flux balance, multiplied by 1 + uu, equals the quadratic (1 + bb·ww)·uu² + (1 + (bb + qq)·ww − us)·uu − us in the scaled interface concentration. -/
theorem flux_balance_residual_gives_quadratic (uu bb ww us qq fsym : ℝ) (huu : 0 < uu) (hbb : 0 < bb) (hww : 0 < ww) (hus : 0 < us)
    (hqq : 0 < qq) (efsym : fsym = uu * (bb + qq + bb * uu) / (1 + uu)) :
    (ww * fsym - (us - uu)) * (1 + uu) = (1 + bb * ww) * uu ^ 2 + (1 + (bb + qq) * ww - us) * uu - us := by
  subst efsym
  field_simp
  ring

/-- The reciprocal of the scaled rate fsym has the partial fraction form (1/uu + qq/(bb + qq + bb·uu))/(bb + qq). -/
theorem reciprocal_scaled_rate_partial_fractions (uu bb qq fsym : ℝ) (huu : 0 < uu) (hbb : 0 < bb) (hqq : 0 < qq)
    (efsym : fsym = uu * (bb + qq + bb * uu) / (1 + uu)) :
    1 / fsym = (1 / uu + qq / (bb + qq + bb * uu)) / (bb + qq) := by
  subst efsym
  field_simp
  ring

end CatalyticExchangeLawForTheGe
